import Mathlib

/-!
# Error of linearly interpolating the potential in a depleted mesh cell

A mesh cell 0 ≤ x ≤ w of width w lies in the depleted part of an n-type semiconductor. The electrostatic potential ψ depends on x alone, the ionised donor density N and the absolute permittivity ε are uniform, and mobile carriers are left out of the space charge. Poisson's equation then reads ψ″ = −a, where a = qN/ε > 0, q is the elementary charge and the primes denote derivatives with respect to x. The potentials at the nodes x = 0 and x = w are u0 and u1, taken as exact. Integrating twice gives the parabola ψ(x) = u0 + (u1 − u0)·x/w + a·x·(w − x)/2, which the theorems take as given and evaluate at x = 0, w and w/2. Linear interpolation assigns the potential (u0 + u1)/2 to a new node at the midpoint.
-/

open Real

namespace ErrorOfLinearlyInterpolatingThePotential

/-- At x = 0 the parabolic potential takes the node value u0. -/
theorem parabolic_potential_at_left_node (w a u0 u1 : ℝ) (hw : 0 < w) (ha : 0 < a) :
    u0 + (u1 - u0) * 0 / w + a * 0 * (w - 0) / 2 = u0 := by
  ring

/-- At x = w the parabolic potential takes the node value u1. -/
theorem parabolic_potential_at_right_node (w a u0 u1 : ℝ) (hw : 0 < w) (ha : 0 < a) :
    u0 + (u1 - u0) * w / w + a * w * (w - w) / 2 = u1 := by
  field_simp
  ring

/-- At the midpoint of the cell, the linearly interpolated potential minus the parabolic potential equals −a·w²/8, whatever the node values u0 and u1. -/
theorem midpoint_interpolation_error (w a u0 u1 : ℝ) (hw : 0 < w) (ha : 0 < a) :
    (u0 + u1) / 2 - (u0 + (u1 - u0) * (w / 2) / w + a * (w / 2) * (w - w / 2) / 2) = (-a) * w ^ 2 / 8 := by
  field_simp
  ring

end ErrorOfLinearlyInterpolatingThePotential
